import Mathlib

/-!
# Common in-plane lattice constant of a free-standing nitride superlattice

A flat, free-standing stack of coherent c-plane wurtzite nitride layers has one common in-plane lattice constant, with trial value x. The layers obey Hooke's law, with equal biaxial strain in the plane and no stress normal to it. The kinds of layer have relaxed in-plane lattice constants p, q, r and weights w1, w2, w3.

Each weight is biaxial modulus times thickness: thickness in the strained stack for force and strain, relaxed thickness for energy and reweighting. In the last theorem, w1 and w2 are instead the strained-stack thicknesses alone, and k1 and k2 are biaxial modulus divided by relaxed lattice constant.

aw is the common constant at zero net in-plane force, and ab is the mean of p and q with weights w1 and w2. h1 and h2 are positive fractional increases of the weights. Energy is divided by √3/2 times the number of in-plane cells per layer.
-/

open Real

namespace CommonInPlaneLatticeConstantOf

/-- For three kinds of layer, the net in-plane force per length of cut equals (w1/p + w2/q + w3/r) times the offset of the trial lattice constant x from the force-free value (w1 + w2 + w3) / (w1/p + w2/q + w3/r). -/
theorem net_force_proportional_to_offset_from_equilibrium (x p q r w1 w2 w3 : ℝ) (hx : 0 < x) (hp : 0 < p) (hq : 0 < q) (hr : 0 < r) (hw1 : 0 < w1)
    (hw2 : 0 < w2) (hw3 : 0 < w3) :
    w1 * (x / p - 1) + w2 * (x / q - 1) + w3 * (x / r - 1) = (w1 / p + w2 / q + w3 / r) * (x - (w1 + w2 + w3) / (w1 / p + w2 / q + w3 / r)) := by
  field_simp
  ring

/-- For two kinds of layer at zero net in-plane force, the in-plane strain of the first kind is w2 (q − p) / (w1 q + w2 p). -/
theorem first_layer_strain_at_zero_net_force (p q w1 w2 aw : ℝ) (hp : 0 < p) (hq : 0 < q) (hw1 : 0 < w1) (hw2 : 0 < w2)
    (eaw : aw = (w1 + w2) / (w1 / p + w2 / q)) :
    aw / p - 1 = w2 * (q - p) / (w1 * q + w2 * p) := by
  subst eaw
  field_simp
  ring

/-- For two kinds of layer at zero net in-plane force, the in-plane strain of the second kind is w1 (p − q) / (w1 q + w2 p). -/
theorem second_layer_strain_at_zero_net_force (p q w1 w2 aw : ℝ) (hp : 0 < p) (hq : 0 < q) (hw1 : 0 < w1) (hw2 : 0 < w2)
    (eaw : aw = (w1 + w2) / (w1 / p + w2 / q)) :
    aw / q - 1 = w1 * (p - q) / (w1 * q + w2 * p) := by
  subst eaw
  field_simp
  ring

/-- For two kinds of layer, the derivative of the scaled elastic energy with respect to the common lattice constant x is 2 (w1 + w2) times the offset of x from the weighted mean ab. -/
theorem deriv_elastic_energy_proportional_to_offset_from_weighted_mean (x p q w1 w2 ab : ℝ) (hx : 0 < x) (hp : 0 < p) (hq : 0 < q) (hw1 : 0 < w1) (hw2 : 0 < w2)
    (eab : ab = (w1 * p + w2 * q) / (w1 + w2)) :
    deriv (fun x ↦ w1 * (x - p) ^ 2 + w2 * (x - q) ^ 2) x = 2 * (w1 + w2) * (x - ab) := by
  subst eab
  have hder : HasDerivAt (fun x ↦ w1 * (x - p) ^ 2 + w2 * (x - q) ^ 2) _ x :=
    ((((hasDerivAt_id' _).sub_const p).fun_pow 2).const_mul w1).fun_add ((((hasDerivAt_id' _).sub_const q).fun_pow 2).const_mul w2)
  rw [hder.deriv]
  field_simp
  ring

/-- When the weights of the two relaxed lattice constants increase by the fractions h1 and h2, their mean shifts from ab by the sum of w1 h1 (p − ab) and w2 h2 (q − ab), divided by the new total weight. -/
theorem weighted_mean_shift_under_fractional_weight_increases (p q w1 w2 h1 h2 ab : ℝ) (hp : 0 < p) (hq : 0 < q) (hw1 : 0 < w1) (hw2 : 0 < w2)
    (hh1 : 0 < h1) (hh2 : 0 < h2) (eab : ab = (w1 * p + w2 * q) / (w1 + w2)) :
    (w1 * (1 + h1) * p + w2 * (1 + h2) * q) / (w1 * (1 + h1) + w2 * (1 + h2)) - ab = (w1 * h1 * (p - ab) + w2 * h2 * (q - ab)) / (w1 * (1 + h1) + w2 * (1 + h2)) := by
  subst eab
  field_simp
  ring

/-- For two kinds of layer, the force-free lattice constant, written as the mean of p and q with weights w1 k1 and w2 k2, exceeds the thickness average ab by w1 w2 (k1 − k2)(p − q) / ((w1 + w2)(w1 k1 + w2 k2)). -/
theorem equilibrium_constant_sub_thickness_average (p q w1 w2 k1 k2 ab : ℝ) (hp : 0 < p) (hq : 0 < q) (hw1 : 0 < w1) (hw2 : 0 < w2)
    (hk1 : 0 < k1) (hk2 : 0 < k2) (eab : ab = (w1 * p + w2 * q) / (w1 + w2)) :
    (w1 * k1 * p + w2 * k2 * q) / (w1 * k1 + w2 * k2) - ab = w1 * w2 * (k1 - k2) * (p - q) / ((w1 + w2) * (w1 * k1 + w2 * k2)) := by
  subst eab
  field_simp
  ring

end CommonInPlaneLatticeConstantOf
